import Mathlib

/-!
# Dipole emission rate and Judd–Ofelt branching ratios of a 4f³ ion

A 4f³ ion emits electric dipole radiation in an isotropic, transparent, dispersion-free host of refractive index n (Gaussian units). Vol is the volume of the host holding the field modes, w the angular frequency, lam the vacuum wavelength, hb the reduced Planck constant, cc the vacuum speed of light, dd the magnitude of the dipole matrix element, and Lc the ratio of the field at the ion to the macroscopic field.

For emission from ⁴F3/2 to the four ⁴I manifolds, x = Ω₄/Ω₆ is the ratio of Judd–Ofelt parameters. For ⁴I9/2 or ⁴I11/2, ps and qs are the squared reduced matrix elements of the unit tensors of rank 4 and 6, each divided by the cubed vacuum wavelength of that transition. Ps and Qs are the sums of these quantities over all four manifolds. The branching ratio is (ps·x + qs)/(Ps·x + Qs).
-/

open Real

namespace DipoleEmissionRateAndJuddOfelt

/-- The golden-rule product of the squared field amplitude per mode, the squared local-field ratio, the mode density and the dipole factor summed over polarisations and directions equals 4·n·Lc²·w³·dd²/(3·hb·cc³). The volume Vol cancels. -/
theorem golden_rule_product_eq_dipole_emission_rate (n Vol w hb cc dd Lc : ℝ) (hn : 0 < n) (hVol : 0 < Vol) (hw : 0 < w) (hhb : 0 < hb)
    (hcc : 0 < cc) (hdd : 0 < dd) (hLc : 0 < Lc) :
    2 * π / hb ^ 2 * (2 * π * hb * w / (n ^ 2 * Vol)) * Lc ^ 2 * (Vol * n ^ 3 * w ^ 2 / ((2 * π) ^ 3 * cc ^ 3)) * (8 * π / 3) * dd ^ 2 = 4 * n * Lc ^ 2 * w ^ 3 * dd ^ 2 / (3 * hb * cc ^ 3) := by
  field_simp
  ring

/-- With the angular frequency written as 2π·cc/lam, the dipole emission rate equals 64π⁴·n·Lc²·dd²/(3·h·lam³), where h = 2π·hb is the Planck constant. -/
theorem dipole_emission_rate_in_terms_of_wavelength (n hb cc dd Lc lam : ℝ) (hn : 0 < n) (hhb : 0 < hb) (hcc : 0 < cc) (hdd : 0 < dd)
    (hLc : 0 < Lc) (hlam : 0 < lam) :
    4 * n * Lc ^ 2 * (2 * π * cc / lam) ^ 3 * dd ^ 2 / (3 * hb * cc ^ 3) = 64 * π ^ 4 * n * Lc ^ 2 * dd ^ 2 / (3 * (2 * π * hb) * lam ^ 3) := by
  field_simp
  ring

/-- The derivative of the branching ratio with respect to x = Ω₄/Ω₆ is (ps·Qs − qs·Ps)/(Ps·x + Qs)². -/
theorem deriv_branching_ratio_wrt_parameter_ratio (x ps qs Ps Qs : ℝ) (hx : 0 < x) (hps : 0 < ps) (hqs : 0 < qs) (hPs : 0 < Ps)
    (hQs : 0 < Qs) :
    deriv (fun x ↦ (ps * x + qs) / (Ps * x + Qs)) x = (ps * Qs - qs * Ps) / (Ps * x + Qs) ^ 2 := by
  have hder : HasDerivAt (fun x ↦ (ps * x + qs) / (Ps * x + Qs)) _ x :=
    (((hasDerivAt_id' _).const_mul ps).add_const qs).fun_div (((hasDerivAt_id' _).const_mul Ps).add_const Qs) (by positivity)
  rw [hder.deriv]
  ring

end DipoleEmissionRateAndJuddOfelt
